import Mathlib

/-!
# Landau energy of a cubic ferroelectric along its symmetry axes

A cubic crystal carries a uniform polarisation (P₁,P₂,P₃) at zero field and zero stress. Its free energy density, measured from the unpolarised state, is taken to sixth order. The coefficients are q for P₁²+P₂²+P₃², k11 for P₁⁴+P₂⁴+P₃⁴, k12 for P₁²P₂²+P₂²P₃²+P₃²P₁², k111 for P₁⁶+P₂⁶+P₃⁶, k112 for P₁⁴(P₂²+P₃²)+P₂⁴(P₃²+P₁²)+P₃⁴(P₁²+P₂²) and k123 for P₁²P₂²P₃².

The squared direction cosines of the polarisation are u, v and w, with e2=uv+vw+wu and e3=uvw. The weights wT=1−4e2+9e3, wO=4(e2−9e3) and wR=27e3 belong to the tetragonal [001], orthorhombic [011] and rhombohedral [111] directions. Along one of these directions, p is the squared magnitude of the polarisation, and b and d are the coefficients of p² and p³ in the energy density.
-/

open Real

namespace LandauEnergyOfACubicFerroelectric

/-- The fourth-order coefficient for a polarisation with squared direction cosines u, v and w is the sum of the coefficients along [001], [011] and [111], weighted by wT, wO and wR. -/
theorem quartic_coefficient_eq_weighted_sum_over_axes (u v k11 k12 w e2 e3 wO wR wT : ℝ) (hu : 0 < u) (hv : 0 < v) (ew : w = 1 - u - v)
    (ee2 : e2 = u * v + v * w + w * u) (ee3 : e3 = u * v * w) (ewO : wO = 4 * (e2 - 9 * e3))
    (ewR : wR = 27 * e3) (ewT : wT = 1 - 4 * e2 + 9 * e3) :
    k11 * (u ^ 2 + v ^ 2 + w ^ 2) + k12 * e2 = wT * k11 + wO * (2 * k11 + k12) / 4 + wR * (k11 + k12) / 3 := by
  subst ewT ewR ewO ee3 ee2 ew
  ring

/-- The sixth-order coefficient for a polarisation with squared direction cosines u, v and w is the sum of the coefficients along [001], [011] and [111], with the same weights wT, wO and wR. -/
theorem sixth_order_coefficient_eq_weighted_sum_over_axes (u v k111 k112 k123 w e3 e2 wO wR wT : ℝ) (hu : 0 < u) (hv : 0 < v) (ew : w = 1 - u - v)
    (ee3 : e3 = u * v * w) (ee2 : e2 = u * v + v * w + w * u) (ewO : wO = 4 * (e2 - 9 * e3))
    (ewR : wR = 27 * e3) (ewT : wT = 1 - 4 * e2 + 9 * e3) :
    k111 * (u ^ 3 + v ^ 3 + w ^ 3) + k112 * (u ^ 2 * (v + w) + v ^ 2 * (w + u) + w ^ 2 * (u + v)) + k123 * e3 = wT * k111 + wO * (k111 + k112) / 4 + wR * (3 * k111 + 6 * k112 + k123) / 27 := by
  subst ewT ewR ewO ee2 ee3 ew
  ring

/-- A quarter of the orthorhombic weight, e2 − 9e3, equals a sum of three squared differences of the squared direction cosines, each multiplied by the remaining one. -/
theorem orthorhombic_weight_as_sum_of_squares (u v w e2 e3 : ℝ) (hu : 0 < u) (hv : 0 < v) (ew : w = 1 - u - v)
    (ee2 : e2 = u * v + v * w + w * u) (ee3 : e3 = u * v * w) :
    u * (v - w) ^ 2 + v * (w - u) ^ 2 + w * (u - v) ^ 2 = e2 - 9 * e3 := by
  subst ee3 ee2 ew
  ring

/-- The tetragonal weight wT equals the expression that appears in Schur's inequality, written in the squared direction cosines. -/
theorem tetragonal_weight_eq_schur_expression (u v w e2 e3 wT : ℝ) (hu : 0 < u) (hv : 0 < v) (ew : w = 1 - u - v)
    (ee2 : e2 = u * v + v * w + w * u) (ee3 : e3 = u * v * w)
    (ewT : wT = 1 - 4 * e2 + 9 * e3) :
    u * (u - v) * (u - w) + v * (v - u) * (v - w) + w * (w - u) * (w - v) = wT := by
  subst ewT ee3 ee2 ew
  ring

/-- For positive d and p, the energy density along an axis equals p times the sum of q − b²/(4d) and d times the square of p + b/(2d). -/
theorem axis_energy_complete_square (b q d p : ℝ) (hd : 0 < d) (hp : 0 < p) :
    q * p + b * p ^ 2 + d * p ^ 3 = p * (q - b ^ 2 / (4 * d) + d * (p + b / (2 * d)) ^ 2) := by
  field_simp
  ring

/-- The fourth-order coefficient along [011] is one quarter of the coefficient along [001] plus three quarters of the coefficient along [111]. -/
theorem orthorhombic_quartic_coefficient_from_other_axes (k11 k12 : ℝ) :
    (2 * k11 + k12) / 4 = k11 / 4 + 3 * (k11 + k12) / (3 * 4) := by
  ring

/-- The sixth-order coefficient along [011], minus one quarter of that along [001] and three quarters of that along [111], equals (3 k112 − 3 k111 − k123)/36. -/
theorem orthorhombic_sixth_order_coefficient_difference (k111 k112 k123 : ℝ) :
    (k111 + k112) / 4 - k111 / 4 - 3 * (3 * k111 + 6 * k112 + k123) / (4 * 27) = (3 * k112 - 3 * k111 - k123) / 36 := by
  ring

end LandauEnergyOfACubicFerroelectric
